import Mathlib

/-!
# Response of the static electron-transfer efficiency to lifetime, rate decay and contact radius

An excited sensitiser can transfer an electron irreversibly to immobile generators, placed at random outside the contact radius P. The transfer rate falls with centre distance r as exp(−G·r). Here ell = ln(k_c·τ), with k_c the transfer rate at contact and τ the excited-state lifetime without generators. The transfer radius R, where the transfer rate equals 1/τ, is P + ell/G; it is written q where it is held fixed.

The efficiency η is the probability that the sensitiser transfers an electron before it decays otherwise. The premise is the approximation η/n = (4π/3)(R³ + π²R/G² − P³), for low generator number density n and G(R − P) ≫ 1. The theorems differentiate this expression for η/n.
-/

open Real

namespace ResponseOfTheStaticElectronTransfer

/-- With the contact rate k_c, P and G held fixed, the derivative of η/n with respect to ln τ is (4π/G)(R² + π²/(3G²)), where R = P + ell/G. -/
theorem deriv_efficiency_log_lifetime_fixed_contact_rate (P G ell : ℝ) (hP : 0 < P) (hG : 0 < G) (hell : 0 < ell) :
    deriv (fun ell ↦ 4 * π / 3 * ((P + ell / G) ^ 3 + π ^ 2 * (P + ell / G) / G ^ 2 - P ^ 3)) ell = 4 * π / G * ((P + ell / G) ^ 2 + π ^ 2 / (3 * G ^ 2)) := by
  have hder : HasDerivAt (fun ell ↦ 4 * π / 3 * ((P + ell / G) ^ 3 + π ^ 2 * (P + ell / G) / G ^ 2 - P ^ 3)) _ ell :=
    ((((((hasDerivAt_id' _).div_const G).const_add P).fun_pow 3).fun_add (((((hasDerivAt_id' _).div_const G).const_add P).const_mul (π ^ 2)).div_const (G ^ 2))).sub_const (P ^ 3)).const_mul (4 * π / 3)
  rw [hder.deriv]
  ring

/-- With the transfer radius q and the contact radius P held fixed, the derivative of η/n with respect to ln G is −8π³q/(3G²). -/
theorem deriv_efficiency_log_decay_constant_fixed_transfer_radius (q P G : ℝ) (hq : 0 < q) (hP : 0 < P) (hG : 0 < G) :
    G * deriv (fun G ↦ 4 * π / 3 * (q ^ 3 + π ^ 2 * q / G ^ 2 - P ^ 3)) G = (-8) * π ^ 3 * q / (3 * G ^ 2) := by
  have hder : HasDerivAt (fun G ↦ 4 * π / 3 * (q ^ 3 + π ^ 2 * q / G ^ 2 - P ^ 3)) _ G :=
    ((((hasDerivAt_const _ (π ^ 2 * q)).fun_div ((hasDerivAt_id' _).fun_pow 2) (by positivity)).const_add (q ^ 3)).sub_const (P ^ 3)).const_mul (4 * π / 3)
  rw [hder.deriv]
  field_simp
  ring

/-- With the contact rate k_c, τ and P held fixed, the derivative of η/n with respect to ln G is −4π[(R − P)(R² + π²/(3G²)) + 2π²R/(3G²)], where R = P + ell/G. -/
theorem deriv_efficiency_log_decay_constant_fixed_contact_rate (P G ell : ℝ) (hP : 0 < P) (hG : 0 < G) (hell : 0 < ell) :
    G * deriv (fun G ↦ 4 * π / 3 * ((P + ell / G) ^ 3 + π ^ 2 * (P + ell / G) / G ^ 2 - P ^ 3)) G = (-4) * π * (ell / G * ((P + ell / G) ^ 2 + π ^ 2 / (3 * G ^ 2)) + 2 * π ^ 2 * (P + ell / G) / (3 * G ^ 2)) := by
  have hder : HasDerivAt (fun G ↦ 4 * π / 3 * ((P + ell / G) ^ 3 + π ^ 2 * (P + ell / G) / G ^ 2 - P ^ 3)) _ G :=
    ((((((hasDerivAt_const _ ell).fun_div (hasDerivAt_id' _) (by positivity)).const_add P).fun_pow 3).fun_add (((((hasDerivAt_const _ ell).fun_div (hasDerivAt_id' _) (by positivity)).const_add P).const_mul (π ^ 2)).fun_div ((hasDerivAt_id' _).fun_pow 2) (by positivity))).sub_const (P ^ 3)).const_mul (4 * π / 3)
  rw [hder.deriv]
  grind

/-- With the contact rate k_c, τ and G held fixed, the derivative of η/n with respect to the contact radius P is 4π(R² − P² + π²/(3G²)), where R = P + ell/G. -/
theorem deriv_efficiency_contact_radius_fixed_contact_rate (P G ell : ℝ) (hP : 0 < P) (hG : 0 < G) (hell : 0 < ell) :
    deriv (fun P ↦ 4 * π / 3 * ((P + ell / G) ^ 3 + π ^ 2 * (P + ell / G) / G ^ 2 - P ^ 3)) P = 4 * π * ((P + ell / G) ^ 2 - P ^ 2 + π ^ 2 / (3 * G ^ 2)) := by
  have hder : HasDerivAt (fun P ↦ 4 * π / 3 * ((P + ell / G) ^ 3 + π ^ 2 * (P + ell / G) / G ^ 2 - P ^ 3)) _ P :=
    (((((hasDerivAt_id' _).add_const (ell / G)).fun_pow 3).fun_add ((((hasDerivAt_id' _).add_const (ell / G)).const_mul (π ^ 2)).div_const (G ^ 2))).fun_sub ((hasDerivAt_id' _).fun_pow 3)).const_mul (4 * π / 3)
  rw [hder.deriv]
  ring

end ResponseOfTheStaticElectronTransfer
